import Mathlib

/-!
# Hard rods on a ring: leading pole, mean spacing and compressibility

Hard rods of length σ move on a ring at number density ρ, in the thermodynamic limit; et is the packing fraction η = ρσ. The gaps between neighbours are independent and exponentially distributed with rate λ. The correct rate is p = βP = ρ/(1−η), with P the pressure and β the inverse temperature, so pσ = η/(1−η). The wrong choice λ = ρ makes λσ equal the packing fraction; r denotes that packing fraction.

Poles of the pair function's Laplace transform obey (a+z)exp(z) = a, where z is σ times the Laplace variable; lam is the dimensionless rate a = λσ. For the leading complex pole z = −u+iv, ph is the phase φ = arg(a+z), v = 2π−φ, and u equals both ln(v/(a sin φ)) and a − v cot φ. The structure factor S satisfies 1/S(0) = (1+pσ)².
-/

open Real

namespace HardRodsOnARingLeading

/-- With v = 2π − φ, the difference ln(v/(a sin φ)) − (a − v cot φ) of the two expressions for u has derivative −[(1 + v cot φ)² + v²]/v with respect to φ. This holds for a > 0, φ > 0, sin φ ≠ 0 and v ≠ 0. -/
theorem leading_pole_condition_slope (lam ph : ℝ) (hlam : 0 < lam) (hph : 0 < ph) (hne : lam * sin ph ≠ 0) (hne1 : sin ph ≠ 0)
    (hne2 : 2 * π - ph ≠ 0) :
    deriv (fun ph ↦ log ((2 * π - ph) / (lam * sin ph)) - lam + (2 * π - ph) * cos ph / sin ph) ph = (-((1 + (2 * π - ph) * cos ph / sin ph) ^ 2 + (2 * π - ph) ^ 2)) / (2 * π - ph) := by
  have hder : HasDerivAt (fun ph ↦ log ((2 * π - ph) / (lam * sin ph)) - lam + (2 * π - ph) * cos ph / sin ph) _ ph :=
    (((((hasDerivAt_id' _).const_sub (2 * π)).fun_div ((hasDerivAt_id' _).sin.const_mul lam) hne).log (by positivity)).sub_const lam).fun_add ((((hasDerivAt_id' _).const_sub (2 * π)).fun_mul (hasDerivAt_id' _).cos).fun_div (hasDerivAt_id' _).sin hne1)
  rw [hder.deriv]
  field_simp
  ring

/-- In units of σ, one rod length plus the mean gap (1 − η)/η equals 1/η for η > 0. This is σ + 1/p = 1/ρ. -/
theorem rod_length_plus_mean_gap_eq_mean_spacing (et : ℝ) (het : 0 < et) :
    1 + (1 - et) / et = 1 / et := by
  field_simp
  ring

/-- For η > 0 and η ≠ 1, the derivative of the reduced pressure pσ = η/(1 − η) with respect to η equals (1 + pσ)², the expression for 1/S(0). -/
theorem pressure_derivative_eq_inverse_structure_factor (et : ℝ) (het : 0 < et) (hne : 1 - et ≠ 0) :
    deriv (fun et ↦ et / (1 - et)) et = (1 + et / (1 - et)) ^ 2 := by
  have hder : HasDerivAt (fun et ↦ et / (1 - et)) _ et :=
    (hasDerivAt_id' _).fun_div ((hasDerivAt_id' _).const_sub 1) hne
  rw [hder.deriv]
  field_simp
  ring

/-- For r > 0, the correct dimensionless gap rate η′/(1 − η′) at packing fraction η′ = r/(1 + r) equals r, the value that the wrong choice λ = ρ assigns at packing fraction r. -/
theorem wrong_rate_eq_correct_rate_at_lower_packing (r : ℝ) (hr : 0 < r) (hne : 1 - r / (1 + r) ≠ 0) :
    r / (1 + r) / (1 - r / (1 + r)) = r := by
  field_simp
  ring

end HardRodsOnARingLeading
